import Mathlib

/-!
# Correlation factor and tracer diffusivity ratio for vacancy diffusion in a bcc crystal

Two isotopic tracers, a and b, diffuse in a bcc crystal by exchange with single vacancies. Successive vacancy jumps are independent of earlier ones, given the present positions. The vacancy's exchange rates with host atoms and its equilibrium probability of being next to the tracer are the same for both tracers.

xa and xb are the rates at which tracer a and tracer b exchange with a vacancy on a given neighbouring site. g is the rate at which a vacancy next to the tracer leaves its site by host exchanges, times one minus the mean of s at its next arrival on a neighbour site. Here s is +1 on the side of the tracer where the vacancy started and −1 on the opposite side, along a cubic axis.

The mean next jump vector of tracer a is −xa/(xa + g) times the previous one. A tracer's diffusivity is proportional to its exchange rate times its correlation factor.
-/

open Real

namespace CorrelationFactorAndTracerDiffusivityRatio

/-- For the ratio τ = −xa/(xa + g) between the mean next jump vector and the previous one, the correlation factor (1 + τ)/(1 − τ) equals g/(2·xa + g). -/
theorem correlation_factor_from_mean_next_jump (xa g : ℝ) (hxa : 0 < xa) (hg : 0 < g) :
    (1 - xa / (xa + g)) / (1 + xa / (xa + g)) = g / (2 * xa + g) := by
  field_simp
  ring

/-- With diffusivities proportional to xa·g/(2·xa + g) and xb·g/(2·xb + g), the diffusivity ratio of tracer a to tracer b minus one equals the correlation factor of tracer a times the quantity xa/xb − 1. -/
theorem diffusivity_ratio_sub_one_eq_correlation_factor_mul (xa xb g : ℝ) (hxa : 0 < xa) (hxb : 0 < xb) (hg : 0 < g) :
    xa * g / (2 * xa + g) / (xb * g / (2 * xb + g)) - 1 = g / (2 * xa + g) * (xa / xb - 1) := by
  field_simp
  ring

end CorrelationFactorAndTracerDiffusivityRatio
